import Mathlib

/-!
# Liquid-filled cavity in a heated copper through-silicon via

A sealed, liquid-filled spherical cavity (radius a) lies in a long copper cylinder (radius Rv) bonded into unbounded silicon, heated by ΔT from a stress-free state. Solids are isotropic and linearly elastic; tension is positive. Copper has bulk modulus k, shear modulus g and Lamé constant lam; silicon has shear modulus gs; Dsym = k+g/3+gs. With linear expansion coefficients α_M (copper), α_S (silicon) and the liquid's volume coefficient α_L: ts = α_M·ΔT, dv = (α_L−3α_M)ΔT, em = (α_M−α_S)ΔT. The liquid has compressibility bl and pressure ps (psol when volumes balance); Ps is copper's remote pressure, vol0 the cavity's relative volume change. Without the cavity, measured from freely expanded silicon, epsv is copper's transverse strain and usil silicon's radial displacement at axis distance r; stsym and szsym are copper's transverse and axial stresses, ss axial minus transverse stress. Finally, x is distance from the cavity center over a, th the angle from the axis.
-/

open Real

namespace LiquidFilledCavityInAHeated

/-- With the wall displacement u(a) made up of thermal expansion, uniform compression and the cavity's disturbance, the relative volume change 3u(a)/a equals 3·ts − Ps/k + 3(ps − Ps)/(4g). -/
theorem cavity_relative_volume_change (a k g ps Ps ts vol0 : ℝ) (ha : 0 < a) (hk : 0 < k) (hg : 0 < g) (hps : 0 < ps)
    (hPs : 0 < Ps) (hts : 0 < ts)
    (evol0 : vol0 = 3 * (ts * a - Ps * a / (3 * k) + (ps - Ps) * a ^ 3 / (4 * g * a ^ 2)) / a) :
    vol0 = 3 * ts - Ps / k + 3 * (ps - Ps) / (4 * g) := by
  subst evol0
  field_simp

/-- At the pressure psol = [dv + Ps(1/k + 3/(4g))]/[bl + 3/(4g)], the cavity's relative volume change equals that of the liquid, dv + 3·ts − bl·psol. -/
theorem liquid_pressure_satisfies_volume_balance (a k g Ps bl dv ts psol : ℝ) (ha : 0 < a) (hk : 0 < k) (hg : 0 < g) (hPs : 0 < Ps)
    (hbl : 0 < bl) (hdv : 0 < dv) (hts : 0 < ts)
    (epsol : psol = (dv + Ps * (1 / k + 3 / (4 * g))) / (bl + 3 / (4 * g))) :
    3 * (ts * a - Ps * a / (3 * k) + (psol - Ps) * a ^ 3 / (4 * g * a ^ 2)) / a = dv + 3 * ts - bl * psol := by
  subst epsol
  field_simp
  ring

/-- At zero remote pressure, the formula for the liquid pressure reduces to the free-expansion value dv/[bl + 3/(4g)]. -/
theorem liquid_pressure_at_zero_remote_pressure (k g bl dv : ℝ) (hk : 0 < k) (hg : 0 < g) (hbl : 0 < bl) (hdv : 0 < dv) :
    (dv + 0 * (1 / k + 3 / (4 * g))) / (bl + 3 / (4 * g)) = dv / (bl + 3 / (4 * g)) := by
  ring

/-- For a liquid that matches the copper in expansion and compressibility (dv = 0, bl = 1/k), the formula for the liquid pressure gives the remote pressure Ps. -/
theorem matched_liquid_pressure_eq_remote_pressure (k g Ps : ℝ) (hk : 0 < k) (hg : 0 < g) (hPs : 0 < Ps) :
    (0 + Ps * (1 / k + 3 / (4 * g))) / (1 / k + 3 / (4 * g)) = Ps := by
  field_simp
  ring

/-- For the silicon displacement usil = epsv·Rv²/r, the radial strain, its derivative with respect to r, is the negative of the hoop strain usil/r. -/
theorem silicon_radial_strain_eq_neg_hoop_strain (r k g gs em Rv Dsym epsv usil : ℝ) (hr : 0 < r) (hk : 0 < k) (hg : 0 < g) (hgs : 0 < gs)
    (hem : 0 < em) (hRv : 0 < Rv) (eDsym : Dsym = k + g / 3 + gs)
    (eepsv : epsv = 3 * k * em / (2 * Dsym)) (eusil : usil = epsv * Rv ^ 2 / r) :
    deriv (fun r ↦ 3 * k * em / (2 * (k + g / 3 + gs)) * Rv ^ 2 / r) r = (-usil) / r := by
  subst eusil eepsv eDsym
  have hder : HasDerivAt (fun r ↦ 3 * k * em / (2 * (k + g / 3 + gs)) * Rv ^ 2 / r) _ r :=
    (hasDerivAt_const _ (3 * k * em / (2 * (k + g / 3 + gs)) * Rv ^ 2)).fun_div (hasDerivAt_id' _) (by positivity)
  rw [hder.deriv]
  ring

/-- With epsv = 3k·em/(2·Dsym), the radial stress in the silicon at r = Rv, which is 2·gs times its radial strain, equals the transverse stress in the copper. -/
theorem radial_stress_continuous_at_interface (k g gs em Rv Dsym epsv lam stsym : ℝ) (hk : 0 < k) (hg : 0 < g) (hgs : 0 < gs)
    (hem : 0 < em) (hRv : 0 < Rv) (eDsym : Dsym = k + g / 3 + gs)
    (eepsv : epsv = 3 * k * em / (2 * Dsym)) (elam : lam = k - 2 * g / 3)
    (estsym : stsym = 2 * (lam + g) * epsv - 3 * k * em) :
    2 * gs * deriv (fun r ↦ 3 * k * em / (2 * (k + g / 3 + gs)) * Rv ^ 2 / r) Rv = stsym := by
  subst estsym elam eepsv eDsym
  have hder : HasDerivAt (fun r ↦ 3 * k * em / (2 * (k + g / 3 + gs)) * Rv ^ 2 / r) _ Rv :=
    (hasDerivAt_const _ (3 * k * em / (2 * (k + g / 3 + gs)) * Rv ^ 2)).fun_div (hasDerivAt_id' _) (by positivity)
  rw [hder.deriv]
  field_simp
  ring

/-- With epsv = 3k·em/(2·Dsym), Hooke's law gives the transverse stress in the copper as −3k·em·gs/Dsym. -/
theorem copper_transverse_stress (k g gs em Dsym epsv lam stsym : ℝ) (hk : 0 < k) (hg : 0 < g) (hgs : 0 < gs)
    (hem : 0 < em) (eDsym : Dsym = k + g / 3 + gs) (eepsv : epsv = 3 * k * em / (2 * Dsym))
    (elam : lam = k - 2 * g / 3) (estsym : stsym = 2 * (lam + g) * epsv - 3 * k * em) :
    stsym = (-3) * k * em * gs / Dsym := by
  subst estsym elam eepsv eDsym
  field_simp
  ring

/-- With epsv = 3k·em/(2·Dsym), Hooke's law gives the axial stress in the copper as −3k·em·(g + gs)/Dsym. -/
theorem copper_axial_stress (k g gs em Dsym epsv lam szsym : ℝ) (hk : 0 < k) (hg : 0 < g) (hgs : 0 < gs)
    (hem : 0 < em) (eDsym : Dsym = k + g / 3 + gs) (eepsv : epsv = 3 * k * em / (2 * Dsym))
    (elam : lam = k - 2 * g / 3) (eszsym : szsym = 2 * lam * epsv - 3 * k * em) :
    szsym = (-3) * k * em * (g + gs) / Dsym := by
  subst eszsym elam eepsv eDsym
  field_simp
  ring

/-- The mean pressure −(2·stsym + szsym)/3 in the copper without a cavity equals 3k·em·(gs + g/3)/Dsym. -/
theorem copper_mean_pressure (k g gs em Dsym epsv lam stsym szsym : ℝ) (hk : 0 < k) (hg : 0 < g) (hgs : 0 < gs)
    (hem : 0 < em) (eDsym : Dsym = k + g / 3 + gs) (eepsv : epsv = 3 * k * em / (2 * Dsym))
    (elam : lam = k - 2 * g / 3) (estsym : stsym = 2 * (lam + g) * epsv - 3 * k * em)
    (eszsym : szsym = 2 * lam * epsv - 3 * k * em) :
    (-(2 * stsym + szsym)) / 3 = 3 * k * em * (gs + g / 3) / Dsym := by
  subst eszsym estsym elam eepsv eDsym
  field_simp
  ring

/-- In the copper without a cavity, the axial stress minus the transverse stress equals −3k·em·g/Dsym. -/
theorem copper_axial_minus_transverse_stress (k g gs em Dsym epsv lam stsym szsym : ℝ) (hk : 0 < k) (hg : 0 < g) (hgs : 0 < gs)
    (hem : 0 < em) (eDsym : Dsym = k + g / 3 + gs) (eepsv : epsv = 3 * k * em / (2 * Dsym))
    (elam : lam = k - 2 * g / 3) (estsym : stsym = 2 * (lam + g) * epsv - 3 * k * em)
    (eszsym : szsym = 2 * lam * epsv - 3 * k * em) :
    szsym - stsym = (-3) * k * em * g / Dsym := by
  subst eszsym estsym elam eepsv eDsym
  field_simp
  ring

/-- For gs = 0, the expression for the axial stress in the copper equals −E·em, where E = 9kg/(3k + g) is copper's Young's modulus. -/
theorem axial_stress_at_zero_silicon_shear_modulus (k g em : ℝ) (hk : 0 < k) (hg : 0 < g) (hem : 0 < em) (hne : 2 * (k + g / 3 + 0) ≠ 0) :
    2 * (k - 2 * g / 3) * (3 * k * em / (2 * (k + g / 3 + 0))) - 3 * k * em = (-9) * k * g * em / (3 * k + g) := by
  field_simp
  ring

/-- With Q = (3cos²(th) − 1)/2 and positive ss, x and th, the remote-strain term of the polar displacement in units of a, [ss/(6g)]·x·dQ/d(th), equals −x·ss·sin(th)·cos(th)/(2g). -/
theorem remote_shear_polar_displacement (g ss x th : ℝ) (hg : 0 < g) (hss : 0 < ss) (hx : 0 < x) (hth : 0 < th) :
    ss / (6 * g) * x * deriv (fun th ↦ (3 * (cos th) ^ 2 - 1) / 2) th = (-x) * ss * sin th * cos th / (2 * g) := by
  have hder : HasDerivAt (fun th ↦ (3 * (cos th) ^ 2 - 1) / 2) _ th :=
    ((((hasDerivAt_id' _).cos.fun_pow 2).const_mul 3).sub_const 1).div_const 2
  rw [hder.deriv]
  ring

end LiquidFilledCavityInAHeated
